import Mathlib

/-!
# Gold finish thickness and the gold limit of a solder joint

Molten solder, free of gold at the start, wets a pad with a gold finish of uniform thickness. All the gold on the wetted area dissolves and stays in the solder, and no other mass enters or leaves. The chosen ceiling for the mass fraction of gold in the solder is w, between 0 and 1.

A is the wetted gold-finished area, Vs the volume of the solder before it takes up gold, and rg and rs are the mass densities of the gold finish and the gold-free solder. The finish thickness is x, and s = rs·Vs/(rg·A) is the thickness of a gold layer on A that would weigh as much as the solder.

In the solid joint, an intermetallic layer then grows from zero thickness during the ageing time t, at constant temperature. Its growth rate is k divided by its thickness, with k constant.
-/

open Real

namespace GoldFinishThicknessAndTheGold

/-- The gold mass fraction x/(x + s) has the derivative s/(x + s)² with respect to the finish thickness x. -/
theorem deriv_gold_fraction_wrt_finish_thickness (x s : ℝ) (hx : 0 < x) (hs : 0 < s) :
    deriv (fun x ↦ x / (x + s)) x = s / (x + s) ^ 2 := by
  have hder : HasDerivAt (fun x ↦ x / (x + s)) _ x :=
    (hasDerivAt_id' _).fun_div ((hasDerivAt_id' _).add_const s) (by positivity)
  rw [hder.deriv]
  ring

/-- For a finish of thickness w/(1 − w) · rs·Vs/(rg·A), the mass fraction of gold in the solder equals the chosen ceiling w. -/
theorem gold_fraction_at_limiting_thickness (w A Vs rg rs : ℝ) (hw : 0 < w) (hA : 0 < A) (hVs : 0 < Vs) (hrg : 0 < rg) (hrs : 0 < rs)
    (hne : rg * A * (w / (1 - w) * rs * Vs / (rg * A)) + rs * Vs ≠ 0) (hne1 : 1 - w ≠ 0) :
    rg * A * (w / (1 - w) * rs * Vs / (rg * A)) / (rg * A * (w / (1 - w) * rs * Vs / (rg * A)) + rs * Vs) = w := by
  field_simp
  ring

/-- The simpler estimate w·s differs from the limiting thickness w/(1 − w) · s by the fraction w of that limiting thickness. -/
theorem limiting_thickness_sub_simple_estimate (w s : ℝ) (hw : 0 < w) (hs : 0 < s) (hne : 1 - w ≠ 0) :
    w / (1 - w) * s - w * s = w * (w / (1 - w) * s) := by
  field_simp
  ring

/-- For a finish of the limiting thickness, the solder and the gold together have the mass of the gold-free solder divided by 1 − w. -/
theorem alloy_mass_at_limiting_thickness (w A Vs rg rs : ℝ) (hw : 0 < w) (hA : 0 < A) (hVs : 0 < Vs) (hrg : 0 < rg) (hrs : 0 < rs)
    (hne : 1 - w ≠ 0) :
    rs * Vs + rg * A * (w / (1 - w) * rs * Vs / (rg * A)) = rs * Vs / (1 - w) := by
  field_simp
  ring

/-- An intermetallic layer of thickness √(2·k·t) grows at a rate equal to k divided by its thickness. -/
theorem sqrt_layer_thickness_satisfies_growth_law (k t : ℝ) (hk : 0 < k) (ht : 0 < t) :
    deriv (fun t ↦ √(2 * k * t)) t = k / √(2 * k * t) := by
  have hder : HasDerivAt (fun t ↦ √(2 * k * t)) _ t :=
    ((hasDerivAt_id' _).const_mul (2 * k)).sqrt (by positivity)
  rw [hder.deriv]
  ring

end GoldFinishThicknessAndTheGold
